import Mathlib

/-!
# Crack depths in an etched GaAs wafer: the correct and a wrong failure exponent

A ground GaAs wafer has a Poisson number of cracks with mean N. Their depths are independent and exponentially distributed with mean q. An etch removes the uniform thickness er without moving or blunting the crack tips. Under a tensile stress s, the wafer breaks if a remaining crack has at least the critical depth ac = Kc²/(Y²s²), where Kc is the fracture toughness and Y the geometry factor. The cracks do not interact.

The correct failure probability is P = 1 − exp[−N exp(−(er + ac)/q)]. Replacing q by q − er in the formula for the unetched wafer gives the wrong result P = 1 − exp[−N exp(−ac/(q − er))]. The inner exponents are therefore −(er + ac)/q (correct) and −ac/(q − er) (wrong). In each formula, ln[−ln(1 − P)] equals ln N plus the inner exponent.
-/

open Real

namespace CrackDepthsInAnEtchedGaas

/-- For positive q, er and ac with er ≠ q, the correct inner exponent −(er + ac)/q minus the wrong inner exponent −ac/(q − er) equals er(ac + er − q)/(q(q − er)). -/
theorem correct_minus_wrong_inner_exponent (q er ac : ℝ) (hq : 0 < q) (her : 0 < er) (hac : 0 < ac) (hne : q - er ≠ 0)
    (hne1 : q * (q - er) ≠ 0) :
    ac / (q - er) - (er + ac) / q = er * (ac + er - q) / (q * (q - er)) := by
  field_simp
  ring

/-- For positive q, er and ac with er ≠ q, the derivative of the wrong inner exponent −ac/(q − er) with respect to the etched depth er, at fixed q and ac, is −ac/(q − er)². -/
theorem deriv_wrong_inner_exponent_wrt_etched_depth (q er ac : ℝ) (hq : 0 < q) (her : 0 < er) (hac : 0 < ac) (hne : q - er ≠ 0)
    (hne1 : (q - er) ^ 2 ≠ 0) :
    deriv (fun er ↦ (-ac) / (q - er)) er = (-ac) / (q - er) ^ 2 := by
  have hder : HasDerivAt (fun er ↦ (-ac) / (q - er)) _ er :=
    (hasDerivAt_const _ (-ac)).fun_div ((hasDerivAt_id' _).const_sub q) hne
  rw [hder.deriv]
  ring

end CrackDepthsInAnEtchedGaas
